import Mathlib

/-!
# Film growth and induction time in hydrogen fluoride vapour etching

An initially dry oxide surface in hydrogen fluoride and water vapour develops a uniform film of Nw water molecules per area, each of volume vol, with thickness L = vol·Nw. Under steady conditions, water arrives with flux Phi, evaporates with rate constant kev, and forms through SiO₂ + 4HF → SiF₄ + 2H₂O, which consumes kr·Nw formula units per area and time. At time t, dL/dt = Js + lam·L, where Js = vol·Phi is the supply (thickness per time) and lam = 2·kr − kev is gain minus evaporation; mu = −lam is used when evaporation dominates. Etching starts at the induction time, when L reaches the critical thickness Ls. Evaporation follows an Arrhenius law in the absolute wafer temperature Ts; there kev denotes the rate constant at the reference temperature Tr, and act is the activation energy divided by Boltzmann's constant.
-/

open Real

namespace FilmGrowthAndInductionTimeIn

/-- The net rate of supply, reaction and evaporation of water, multiplied by the molecular volume, equals the supply vol·Phi plus (2·kr − kev) times the film thickness vol·Nw. -/
theorem water_balance_in_terms_of_thickness (vol Phi kr kev Nw : ℝ) (hvol : 0 < vol) (hPhi : 0 < Phi) (hkr : 0 < kr) (hkev : 0 < kev)
    (hNw : 0 < Nw) :
    vol * (Phi + 2 * kr * Nw - kev * Nw) = vol * Phi + (2 * kr - kev) * (vol * Nw) := by
  ring

/-- For lam > 0 and t > 0, the thickness L(t) = Js·(exp(lam·t) − 1)/lam satisfies the balance equation dL/dt = Js + lam·L. -/
theorem thickness_solves_balance_when_gain_dominates (t Js lam : ℝ) (ht : 0 < t) (hJs : 0 < Js) (hlam : 0 < lam) :
    deriv (fun t ↦ Js * (exp (lam * t) - 1) / lam) t = Js + lam * (Js * (exp (lam * t) - 1) / lam) := by
  have hder : HasDerivAt (fun t ↦ Js * (exp (lam * t) - 1) / lam) _ t :=
    ((((hasDerivAt_id' _).const_mul lam).exp.sub_const 1).const_mul Js).div_const lam
  rw [hder.deriv]
  field_simp
  ring

/-- For lam > 0, the thickness Js·(exp(lam·t) − 1)/lam is zero at t = 0, matching the dry start. -/
theorem thickness_is_zero_at_start (Js lam : ℝ) (hJs : 0 < Js) (hlam : 0 < lam) :
    Js * (exp (lam * 0) - 1) / lam = 0 := by
  norm_num

/-- For lam > 0 and t > 0, the thickness Js·(exp(lam·t) − 1)/lam grows at the speed Js·exp(lam·t). -/
theorem growth_speed_is_exponential (t Js lam : ℝ) (ht : 0 < t) (hJs : 0 < Js) (hlam : 0 < lam) :
    deriv (fun t ↦ Js * (exp (lam * t) - 1) / lam) t = Js * exp (lam * t) := by
  have hder : HasDerivAt (fun t ↦ Js * (exp (lam * t) - 1) / lam) _ t :=
    ((((hasDerivAt_id' _).const_mul lam).exp.sub_const 1).const_mul Js).div_const lam
  rw [hder.deriv]
  field_simp

/-- For mu > 0 and t > 0, the thickness L(t) = (Js/mu)·(1 − exp(−mu·t)) satisfies the balance equation dL/dt = Js − mu·L. -/
theorem thickness_solves_balance_when_evaporation_dominates (t Js mu : ℝ) (ht : 0 < t) (hJs : 0 < Js) (hmu : 0 < mu) :
    deriv (fun t ↦ Js / mu * (1 - exp ((-mu) * t))) t = Js - mu * (Js / mu * (1 - exp ((-mu) * t))) := by
  have hder : HasDerivAt (fun t ↦ Js / mu * (1 - exp ((-mu) * t))) _ t :=
    (((hasDerivAt_id' _).const_mul (-mu)).exp.const_sub 1).const_mul (Js / mu)
  rw [hder.deriv]
  field_simp
  ring

/-- At fixed lam > 0 and Ls, the derivative of the induction time ln(1 + lam·Ls/Js)/lam with respect to the supply Js is −τ/(Js·δ). Here τ = Ls/Js is the supply time and δ = 1 + lam·Ls/Js is the margin. -/
theorem induction_time_derivative_with_respect_to_supply (Js Ls lam : ℝ) (hJs : 0 < Js) (hLs : 0 < Ls) (hlam : 0 < lam) :
    deriv (fun Js ↦ log (1 + lam * Ls / Js) / lam) Js = (-(Ls / Js)) / (Js * (1 + lam * Ls / Js)) := by
  have hder : HasDerivAt (fun Js ↦ log (1 + lam * Ls / Js) / lam) _ Js :=
    ((((hasDerivAt_const _ (lam * Ls)).fun_div (hasDerivAt_id' _) (by positivity)).const_add 1).log (by positivity)).div_const lam
  rw [hder.deriv]
  field_simp
  ring

/-- The derivative of the Arrhenius evaporation rate constant kev·exp(act·(1/Tr − 1/Ts)) with respect to the wafer temperature Ts equals act/Ts² times that rate constant. -/
theorem evaporation_rate_derivative_with_respect_to_temperature (kev Ts Tr act : ℝ) (hkev : 0 < kev) (hTs : 0 < Ts) (hTr : 0 < Tr) (hact : 0 < act) :
    deriv (fun Ts ↦ kev * exp (act * (1 / Tr - 1 / Ts))) Ts = act / Ts ^ 2 * kev * exp (act * (1 / Tr - 1 / Ts)) := by
  have hder : HasDerivAt (fun Ts ↦ kev * exp (act * (1 / Tr - 1 / Ts))) _ Ts :=
    ((((hasDerivAt_const _ 1).fun_div (hasDerivAt_id' _) (by positivity)).const_sub (1 / Tr)).const_mul act).exp.const_mul kev
  rw [hder.deriv]
  ring

end FilmGrowthAndInductionTimeIn
